import Mathlib

/-!
# Charge neutrality level in a two-level band model

The valence and conduction bands of a semiconductor such as ZnO are each lumped at their mean energy. Per formula unit there are p valence bands with mean energy u and q conduction bands with mean energy v. The local Green function at energy x is then p/(x − u) + q/(x − v), and the charge neutrality level lev is its zero between the two means. For u, v, x and lev, the zero of energy lies below both means.

Relative to the band edges, g is the band gap, a is the depth of the valence mean below the valence edge, and b is the height of the conduction mean above the conduction edge. Here energies are measured from the valence edge, and the neutrality level is called levg.
-/

open Real

namespace ChargeNeutralityLevelInATwo

/-- The local Green function vanishes at the energy lev = (p v + q u)/(p + q), where each mean energy is weighted by the number of bands in the other group. -/
theorem green_function_zero_at_neutrality_level (p q u v lev : ℝ) (hp : 0 < p) (hq : 0 < q) (hu : 0 < u) (hv : 0 < v) (hne : lev - u ≠ 0)
    (hne1 : lev - v ≠ 0) (elev : lev = (p * v + q * u) / (p + q)) :
    p / (lev - u) + q / (lev - v) = 0 := by
  subst elev
  grind

/-- The distances from the neutrality level to the valence mean and to the conduction mean are in the ratio p : q. -/
theorem neutrality_level_distance_ratio (p q u v lev : ℝ) (hp : 0 < p) (hq : 0 < q) (hu : 0 < u) (hv : 0 < v)
    (elev : lev = (p * v + q * u) / (p + q)) :
    (lev - u) * q = (v - lev) * p := by
  subst elev
  field_simp
  ring

/-- The derivative of the local Green function with respect to the energy x is −p/(x − u)² − q/(x − v)². -/
theorem green_function_energy_derivative (p q u v x : ℝ) (hp : 0 < p) (hq : 0 < q) (hu : 0 < u) (hv : 0 < v) (hx : 0 < x)
    (hne : x - u ≠ 0) (hne1 : x - v ≠ 0) (hne2 : (x - u) ^ 2 ≠ 0) (hne3 : (x - v) ^ 2 ≠ 0) :
    deriv (fun x ↦ p / (x - u) + q / (x - v)) x = (-p) / (x - u) ^ 2 - q / (x - v) ^ 2 := by
  have hder : HasDerivAt (fun x ↦ p / (x - u) + q / (x - v)) _ x :=
    ((hasDerivAt_const _ p).fun_div ((hasDerivAt_id' _).sub_const u) hne).fun_add ((hasDerivAt_const _ q).fun_div ((hasDerivAt_id' _).sub_const v) hne1)
  rw [hder.deriv]
  ring

/-- The height of the neutrality level above the conduction edge is (p b − q (g + a))/(p + q). -/
theorem neutrality_level_height_above_conduction_edge (p q g a b levg : ℝ) (hp : 0 < p) (hq : 0 < q) (hg : 0 < g) (ha : 0 < a) (hb : 0 < b)
    (elevg : levg = (p * (g + b) - q * a) / (p + q)) :
    levg - g = (p * b - q * (g + a)) / (p + q) := by
  subst elevg
  field_simp
  ring

/-- With the gap and the valence offset a fixed, the neutrality level changes with the conduction offset b at the rate p/(p + q). -/
theorem neutrality_level_derivative_conduction_offset (p q g a b : ℝ) (hp : 0 < p) (hq : 0 < q) (hg : 0 < g) (ha : 0 < a) (hb : 0 < b) :
    deriv (fun b ↦ (p * (g + b) - q * a) / (p + q)) b = p / (p + q) := by
  have hder : HasDerivAt (fun b ↦ (p * (g + b) - q * a) / (p + q)) _ b :=
    ((((hasDerivAt_id' _).const_add g).const_mul p).sub_const (q * a)).div_const (p + q)
  rw [hder.deriv]
  ring

/-- With both offsets a and b fixed, the height of the neutrality level above the conduction edge changes with the gap g at the rate −q/(p + q). -/
theorem height_above_conduction_edge_derivative_gap (p q g a b : ℝ) (hp : 0 < p) (hq : 0 < q) (hg : 0 < g) (ha : 0 < a) (hb : 0 < b) :
    deriv (fun g ↦ (p * (g + b) - q * a) / (p + q) - g) g = (-q) / (p + q) := by
  have hder : HasDerivAt (fun g ↦ (p * (g + b) - q * a) / (p + q) - g) _ g :=
    (((((hasDerivAt_id' _).add_const b).const_mul p).sub_const (q * a)).div_const (p + q)).fun_sub (hasDerivAt_id' _)
  rw [hder.deriv]
  field_simp
  ring

/-- With the gap and the conduction offset b fixed, the neutrality level changes with the valence offset a at the rate −q/(p + q). -/
theorem neutrality_level_derivative_valence_offset (p q g a b : ℝ) (hp : 0 < p) (hq : 0 < q) (hg : 0 < g) (ha : 0 < a) (hb : 0 < b) :
    deriv (fun a ↦ (p * (g + b) - q * a) / (p + q)) a = (-q) / (p + q) := by
  have hder : HasDerivAt (fun a ↦ (p * (g + b) - q * a) / (p + q)) _ a :=
    (((hasDerivAt_id' _).const_mul q).const_sub (p * (g + b))).div_const (p + q)
  rw [hder.deriv]
  ring

end ChargeNeutralityLevelInATwo
